import Mathlib

/-!
# Vacancy diffusion with memory between hops

A vacancy in a diamond-structure crystal with cubic lattice constant a crosses to each of four neighbours at mean rate w = ν·exp(Sₘ/k)·exp(−Hₘ/kT), with attempt frequency ν, migration entropy Sₘ and migration enthalpy Hₘ. After a hop it can return at rate κ = ν·exp(−ε/kT), over a barrier ε, until the lattice relaxes at rate 1/τ. This model gives the diffusivity D = f·a²w/8 with correlation factor f = 1/(1 + 2κτ), taken here as the premise.

In the first theorem, x = κτ. In the second, b = 1/kT, g = Hₘ, e1 = ε and y = ντ, so κτ = y·exp(−b·e1). The parameters a, ν, Sₘ, Hₘ, ε and τ are independent of temperature. The argument of the logarithm is D divided by the constant a²ν·exp(Sₘ/k)/8.
-/

open Real

namespace VacancyDiffusionWithMemoryBetweenHops

/-- For κτ > 0, the correlation factor 1/(1 + 2κτ) exceeds its first-order approximation 1 − 2κτ by exactly 4(κτ)²/(1 + 2κτ). -/
theorem correlation_factor_remainder_after_first_correction (x : ℝ) (hx : 0 < x) :
    1 / (1 + 2 * x) - (1 - 2 * x) = 4 * x ^ 2 / (1 + 2 * x) := by
  field_simp
  ring

/-- For positive 1/kT, ντ, Hₘ and ε, the apparent migration enthalpy −d ln D/d(1/kT) of the model diffusivity equals Hₘ − ε·2κτ/(1 + 2κτ). -/
theorem apparent_migration_enthalpy_with_memory (b y g e1 : ℝ) (hb : 0 < b) (hy : 0 < y) (hg : 0 < g) (he1 : 0 < e1) :
    -deriv (fun b ↦ log (exp ((-b) * g) / (1 + 2 * y * exp ((-b) * e1)))) b = g - e1 * 2 * y * exp ((-b) * e1) / (1 + 2 * y * exp ((-b) * e1)) := by
  have hder : HasDerivAt (fun b ↦ log (exp ((-b) * g) / (1 + 2 * y * exp ((-b) * e1)))) _ b :=
    (((hasDerivAt_id' _).fun_neg.mul_const g).exp.fun_div ((((hasDerivAt_id' _).fun_neg.mul_const e1).exp.const_mul (2 * y)).const_add 1) (by positivity)).log (by positivity)
  rw [hder.deriv]
  field_simp
  ring

end VacancyDiffusionWithMemoryBetweenHops
